import Mathlib

/-!
# Dipolar hard spheres in the mean spherical approximation: algebraic steps toward the free energy

Hard spheres (diameter σ, number density ρ) carrying point dipoles p are treated in the mean spherical approximation (MSA), with β = 1/(k_B T) and μ² = p²/(4πε₀). Here mm = βμ²/σ³, rs = ρσ³, es = η = πρσ³/6 and ys = y = 4πβρμ²/9.

The MSA reduces to auxiliary Percus–Yevick hard-sphere problems with packing fraction x. Inside the core, Baxter's factor function has slope Q′(r) = aB·r + bB (lengths in units of σ), and qx = q(x) = (1+2x)²/(1−x)⁴.

Define F(ξ) = q(2ξ) − q(−ξ). The MSA fixes ξ by F(ξ) = 3y, 0 ≤ ξ < 1/2; w is ξ and Fw is F(ξ). The dipolar Helmholtz free energy ΔA of N spheres obeys βΔA/N = −Phi/η, where Phi = ∫₀^ξ t·F′(t)dt = J(2ξ)/2 + J(−ξ) and J(x) = ∫₀^x t·q′(t)dt = x²(2+x)²/(1−x)⁴. The leading weak-coupling term of βΔA/N is −3y²/(16η).
-/

open Real

namespace DipolarHardSpheresInTheMean

/-- The dipolar coupling parameter y equals (8/3)·η·βμ²/σ³. -/
theorem coupling_y_in_terms_of_packing_fraction (mm rs es ys : ℝ) (hmm : 0 < mm) (hrs : 0 < rs) (ees : es = π * rs / 6)
    (eys : ys = 4 * π * rs * mm / 9) :
    ys = 8 * es * mm / 3 := by
  subst eys ees
  ring

/-- For x > 0 and x ≠ 1, the Baxter coefficients aB = (1+2x)/(1−x)² and bB = −3x/(2(1−x)²) satisfy aB = 1 + 4x·aB + 6x·bB. -/
theorem baxter_coefficients_satisfy_first_linear_equation (x aB bB : ℝ) (hx : 0 < x) (hne : (1 - x) ^ 2 ≠ 0) (hne1 : 2 * (1 - x) ^ 2 ≠ 0)
    (eaB : aB = (1 + 2 * x) / (1 - x) ^ 2) (ebB : bB = (-3) * x / (2 * (1 - x) ^ 2)) :
    aB = 1 + 4 * x * aB + 6 * x * bB := by
  subst ebB eaB
  grind

/-- For x > 0 and x ≠ 1, the Baxter coefficients aB = (1+2x)/(1−x)² and bB = −3x/(2(1−x)²) satisfy bB = −(3/2)x·aB − 2x·bB. -/
theorem baxter_coefficients_satisfy_second_linear_equation (x aB bB : ℝ) (hx : 0 < x) (hne : (1 - x) ^ 2 ≠ 0) (hne1 : 2 * (1 - x) ^ 2 ≠ 0)
    (eaB : aB = (1 + 2 * x) / (1 - x) ^ 2) (ebB : bB = (-3) * x / (2 * (1 - x) ^ 2)) :
    bB = (-3) * x * aB / 2 - 2 * x * bB := by
  subst ebB eaB
  field_simp
  ring

/-- For x > 0 and x ≠ 1, the Percus–Yevick function q(x) has the partial fraction form 9/(1−x)⁴ − 12/(1−x)³ + 4/(1−x)². -/
theorem q_partial_fractions (x qx : ℝ) (hx : 0 < x) (hne : (1 - x) ^ 4 ≠ 0) (hne1 : (1 - x) ^ 3 ≠ 0)
    (hne2 : (1 - x) ^ 2 ≠ 0) (eqx : qx = (1 + 2 * x) ^ 2 / (1 - x) ^ 4) :
    qx = 9 / (1 - x) ^ 4 - 12 / (1 - x) ^ 3 + 4 / (1 - x) ^ 2 := by
  subst eqx
  field_simp
  ring

/-- For x > 0 and x ≠ 1, the expression 3/(1−x)³ − 6/(1−x)² + 4/(1−x) − 1, which arises from integrating q, equals x(1−x³)/(1−x)⁴. -/
theorem q_integral_expression_over_common_denominator (x : ℝ) (hx : 0 < x) (hne : (1 - x) ^ 3 ≠ 0) (hne1 : (1 - x) ^ 2 ≠ 0) (hne2 : 1 - x ≠ 0)
    (hne3 : (1 - x) ^ 4 ≠ 0) :
    3 / (1 - x) ^ 3 - 6 / (1 - x) ^ 2 + 4 / (1 - x) - 1 = x * (1 - x ^ 3) / (1 - x) ^ 4 := by
  field_simp
  ring

/-- The leading weak-coupling term −3y²/(16η) of βΔA/N equals −(4/3)·η·(βμ²/σ³)². -/
theorem leading_free_energy_term_in_packing_fraction (mm rs es ys : ℝ) (hmm : 0 < mm) (hrs : 0 < rs) (ees : es = π * rs / 6)
    (eys : ys = 4 * π * rs * mm / 9) :
    (-3) * ys ^ 2 / (16 * es) = (-(4 / 3)) * es * mm ^ 2 := by
  subst eys ees
  field_simp
  ring

/-- The leading weak-coupling term −3y²/(16η) of βΔA/N equals −(2π/9)·ρσ³·(βμ²/σ³)². -/
theorem leading_free_energy_term_in_reduced_density (mm rs es ys : ℝ) (hmm : 0 < mm) (hrs : 0 < rs) (ees : es = π * rs / 6)
    (eys : ys = 4 * π * rs * mm / 9) :
    (-3) * ys ^ 2 / (16 * es) = (-(2 * π / 9)) * rs * mm ^ 2 := by
  subst eys ees
  field_simp
  ring

end DipolarHardSpheresInTheMean
